import Mathlib

/-!
# The coupling recursion in a three-mode model of critical dynamics (model H)

A fluid near its critical point is modelled by one shear velocity and two order-parameter amplitudes on each length scale L. Each doubling of L multiplies the order-parameter conductivity λ by 1 + x and the shear viscosity η by 1 + bx. Here x is the dimensionless coupling k_BT χ L^(2−d)/(λη), with T the temperature, d the dimension and χ ∝ L^(2−η_c) the susceptibility, η_c being the static exponent. The constant b is c²/2, where the shear stress is the pure number c times the product of the two amplitudes, divided by χ. One doubling therefore sends the coupling x to 2^e·x/((1 + x)(1 + bx)), with e = 4 − d − η_c. The theorems concern this map without its constant factor 2^e, for x > 0 and b > 0. The logarithm is natural, and deriv differentiates with respect to x.
-/

open Real

namespace TheCouplingRecursionInAThree

/-- For positive x and b, the coupling after one doubling, without the factor 2^e, can be written as x/((1 + x)(1 + bx)) = 1/(1/x + 1 + b + bx). -/
theorem coupling_map_reciprocal_form (x b : ℝ) (hx : 0 < x) (hb : 0 < b) :
    x / ((1 + x) * (1 + b * x)) = 1 / (1 / x + 1 + b + b * x) := by
  field_simp
  ring

/-- For positive x and b, the slope of ln[x/((1 + x)(1 + bx))] against ln x, expressed as x times its derivative with respect to the coupling x, equals 1/(1 + x) + 1/(1 + bx) − 1. -/
theorem coupling_map_logarithmic_slope (x b : ℝ) (hx : 0 < x) (hb : 0 < b) :
    x * deriv (fun x ↦ log (x / ((1 + x) * (1 + b * x)))) x = 1 / (1 + x) + 1 / (1 + b * x) - 1 := by
  have hder : HasDerivAt (fun x ↦ log (x / ((1 + x) * (1 + b * x)))) _ x :=
    ((hasDerivAt_id' _).fun_div (((hasDerivAt_id' _).const_add 1).fun_mul (((hasDerivAt_id' _).const_mul b).const_add 1)) (by positivity)).log (by positivity)
  rw [hder.deriv]
  field_simp
  ring

end TheCouplingRecursionInAThree
